import Mathlib

/-!
# A spin-1 dot on a two-orbital lead: two values of the characteristic polynomial

A spin-1 quantum dot couples to orbital 1 of a lead with two orbitals and two electrons:
H = −ts Σ_σ (c†₁σ c₂σ + c†₂σ c₁σ) + Js S·s₁ − B m.
Here ts > 0 is the hopping, Js > 0 the antiferromagnetic exchange between the dot spin S and the electron spin s₁ on orbital 1, B the Zeeman energy and m the z component of the total spin (ħ = 1).

At B = 0 the level with total spin 0 has energy −Js, and that with total spin 2 has energy Js/2. One spin-1 multiplet decouples. The energies of the other three are the roots of the characteristic polynomial, taken as given:
P(E) = (E + Js/2)(E² − 4ts²) − Js²E/2.
A spin-1 level E − B meets the spin-2 level Js/2 − 2B at B = Js/2 − E.
-/

open Real

namespace ASpinDotOnATwo

/-- At the energy E = −Js of the spin-0 level, the characteristic polynomial of the coupled spin-1 levels equals 2ts²Js. -/
theorem char_poly_at_spin_zero_energy (Js ts : ℝ) (hJs : 0 < Js) (hts : 0 < ts) :
    ((-Js) + Js / 2) * ((-Js) ^ 2 - 4 * ts ^ 2) - Js ^ 2 * (-Js) / 2 = 2 * ts ^ 2 * Js := by
  ring

/-- At E = Js/2 − 4ts, the zero-field energy a spin-1 level needs in order to meet the spin-2 level at B = 4ts, the characteristic polynomial equals −ts(3Js² − 28Js·ts + 48ts²). -/
theorem char_poly_at_energy_for_crossing_at_four_times_hopping (Js ts : ℝ) (hJs : 0 < Js) (hts : 0 < ts) :
    (Js / 2 - 4 * ts + Js / 2) * ((Js / 2 - 4 * ts) ^ 2 - 4 * ts ^ 2) - Js ^ 2 * (Js / 2 - 4 * ts) / 2 = (-ts) * (3 * Js ^ 2 - 28 * Js * ts + 48 * ts ^ 2) := by
  ring

end ASpinDotOnATwo
